import Mathlib

/-!
# Core diameter of a block copolymer in a circular template: energy slope and sensitivities

A block copolymer with minority volume fraction f fills a circular hole with vertical walls and a uniform sidewall brush that it does not penetrate. All minority material forms one straight, sharply bounded cylindrical core of diameter d through the full depth. At fixed densities, d is √f times the effective diameter (bare diameter minus twice the brush thickness w). D denotes the effective diameter, except in the brush theorem, where it is the bare diameter.

For a compressible fill with a common bulk modulus K for both blocks and interfacial tension γ, set x = d/D and s = 2γ/(KD). The compression and interface energy per unit depth, divided by KπD²/4, is e(x) = (x² − f)²/(2f(1 − f)) + 2sx.
-/

open Real

namespace CoreDiameterOfABlockCopolymer

/-- For positive f, x and s with f ≠ 1, the derivative of the scaled energy e with respect to the diameter ratio x, multiplied by f(1 − f)/2, equals the cubic x³ − fx + f(1 − f)s. -/
theorem scaled_energy_derivative_eq_cubic (f x s : ℝ) (hf : 0 < f) (hx : 0 < x) (hs : 0 < s) (hne : 2 * f * (1 - f) ≠ 0) :
    f * (1 - f) / 2 * deriv (fun x ↦ (x ^ 2 - f) ^ 2 / (2 * f * (1 - f)) + 2 * s * x) x = x ^ 3 - f * x + f * (1 - f) * s := by
  have hder : HasDerivAt (fun x ↦ (x ^ 2 - f) ^ 2 / (2 * f * (1 - f)) + 2 * s * x) _ x :=
    (((((hasDerivAt_id' _).fun_pow 2).sub_const f).fun_pow 2).div_const (2 * f * (1 - f))).fun_add ((hasDerivAt_id' _).const_mul (2 * s))
  rw [hder.deriv]
  grind

/-- At fixed bare hole diameter D and minority fraction f, the derivative of the core diameter √f·(D − 2w) with respect to the brush thickness w is −2√f. -/
theorem core_diameter_derivative_wrt_brush_thickness (f D w : ℝ) (hf : 0 < f) (hD : 0 < D) (hw : 0 < w) :
    deriv (fun w ↦ √f * (D - 2 * w)) w = (-2) * √f := by
  have hder : HasDerivAt (fun w ↦ √f * (D - 2 * w)) _ w :=
    (((hasDerivAt_id' _).const_mul 2).const_sub D).const_mul (√f)
  rw [hder.deriv]
  ring

/-- At fixed effective diameter D, the derivative of the core diameter √f·D with respect to the minority fraction f is D/(2√f). -/
theorem core_diameter_derivative_wrt_minority_fraction (f D : ℝ) (hf : 0 < f) (hD : 0 < D) :
    deriv (fun f ↦ √f * D) f = D / (2 * √f) := by
  have hder : HasDerivAt (fun f ↦ √f * D) _ f :=
    ((hasDerivAt_id' _).sqrt (by positivity)).mul_const D
  rw [hder.deriv]
  ring

end CoreDiameterOfABlockCopolymer
